import Mathlib

/-!
# H + H₂: activation energy of a line-of-centres model and kinetic energy of one atom with two molecules

An H atom of mass m1 reacts with H₂ molecules of mass m2. Translation is classical, and bt is β = 1/(k_B T). The cross section is assumed to have the line-of-centres form, independent of internal state, with threshold energy e0 = μg₀²/2, where μ = m1·m2/(m1 + m2) and g₀ is the threshold relative speed. The equilibrium rate constant is then proportional to exp(−bt·e0)/√bt, and the mean translational energy is e0 + 2/bt for reacting pairs and 3/(2·bt) for all pairs.

When reaction depletes the fast atoms, the first correction to the rate constant in a strong-collision model involves one atom and two independent molecules, with both atom–molecule pairs above threshold. For this triple, g1 and g2 are the components, along one axis, of the two molecules' velocities relative to the atom.
-/

open Real

namespace HHActivationEnergyOfA

/-- For a rate constant proportional to exp(−bt·e0)/√bt, the activation energy, minus the derivative of its logarithm with respect to bt, equals e0 + 2/bt − 3/(2·bt). This is the model's mean translational energy of reacting pairs minus that of all pairs. -/
theorem line_of_centres_activation_energy_eq_mean_energy_difference (bt e0 : ℝ) (hbt : 0 < bt) (he0 : 0 < e0) :
    -deriv (fun bt ↦ log (exp ((-bt) * e0) / √bt)) bt = e0 + 2 / bt - 3 / (2 * bt) := by
  have hder : HasDerivAt (fun bt ↦ log (exp ((-bt) * e0) / √bt)) _ bt :=
    (((hasDerivAt_id' _).fun_neg.mul_const e0).exp.fun_div ((hasDerivAt_id' _).sqrt (by positivity)) (by positivity)).log (by positivity)
  rw [hder.deriv]
  field_simp
  rw [Real.sq_sqrt (by positivity)]
  ring

/-- Along one axis, the kinetic energy of the atom and two molecules in the atom's rest frame, minus that of their centre-of-mass motion, equals m1·m2/(m1 + 2·m2)·G² + m2·(g1 − g2)²/4, where G = (g1 + g2)/2. -/
theorem triple_kinetic_energy_in_centre_of_mass_frame (m1 m2 g1 g2 : ℝ) (hm1 : 0 < m1) (hm2 : 0 < m2) :
    m2 * (g1 ^ 2 + g2 ^ 2) / 2 - (m2 * (g1 + g2)) ^ 2 / (2 * (m1 + 2 * m2)) = m1 * m2 / (m1 + 2 * m2) * ((g1 + g2) / 2) ^ 2 + m2 * (g1 - g2) ^ 2 / 4 := by
  field_simp
  ring

/-- The term m1·m2/(m1 + 2·m2)·G² at G² = g₀² = 2·e0·(m1 + m2)/(m1·m2) equals 2·(m1 + m2)·e0/(m1 + 2·m2). This is the triple's kinetic energy in its centre-of-mass frame when both molecules have the same velocity relative to the atom, at the threshold speed. -/
theorem triple_kinetic_energy_at_common_threshold_velocity (e0 m1 m2 : ℝ) (he0 : 0 < e0) (hm1 : 0 < m1) (hm2 : 0 < m2) :
    m1 * m2 / (m1 + 2 * m2) * 2 * e0 * (m1 + m2) / (m1 * m2) = 2 * (m1 + m2) * e0 / (m1 + 2 * m2) := by
  field_simp

end HHActivationEnergyOfA
